import Mathlib

/-!
# Potential and doping dependence in a p-type stopper between n-type source and drain

A p-type stopper with uniform acceptor density n and permittivity kp lies between an n-type source and drain. The model is one-dimensional, with abrupt junctions and no potential drop in the n-type regions. Q is the elementary charge, w the depletion width of a single junction, and x the distance from that junction into the stopper. L is the distance between the two junctions, and v is the drain bias relative to the source.

For the fully depleted stopper, a = Q·n/kp, and the potential is u at the source and u + v at the drain, where u is the fixed built-in potential. z0 is the distance from the source junction to the point where the potential has zero slope.

Where the built-in potential follows the doping, it is t·log(n/b), with thermal voltage t and a doping-independent reference density b.
-/

open Real

namespace PotentialAndDopingDependenceInA

/-- The parabolic potential of a depletion layer of width w gives the field Q·n·w/kp at the junction, x = 0. -/
theorem field_at_junction_of_depletion_layer (w Q n kp : ℝ) (hw : 0 < w) (hQ : 0 < Q) (hn : 0 < n) (hkp : 0 < kp) :
    -deriv (fun x ↦ Q * n * (w - x) ^ 2 / (2 * kp)) 0 = Q * n * w / kp := by
  have hder : HasDerivAt (fun x ↦ Q * n * (w - x) ^ 2 / (2 * kp)) _ 0 :=
    ((((hasDerivAt_id' _).const_sub w).fun_pow 2).const_mul (Q * n)).div_const (2 * kp)
  rw [hder.deriv]
  ring

/-- The quadratic potential of the fully depleted stopper takes the value u + v at the drain junction. -/
theorem depleted_stopper_potential_at_drain (u v L a : ℝ) (hu : 0 < u) (hv : 0 < v) (hL : 0 < L) (ha : 0 < a) :
    u + (v / L - a * L / 2) * L + a * L ^ 2 / 2 = u + v := by
  field_simp
  ring

/-- In the fully depleted stopper, the potential at z0 lies a·z0²/2 below the source potential u. -/
theorem depleted_stopper_potential_at_zero_slope_point (u v L a z0 : ℝ) (hu : 0 < u) (hv : 0 < v) (hL : 0 < L) (ha : 0 < a)
    (ez0 : z0 = L / 2 - v / (a * L)) :
    u + (v / L - a * L / 2) * z0 + a * z0 ^ 2 / 2 = u - a * z0 ^ 2 / 2 := by
  subst ez0
  field_simp
  ring

/-- The derivative of the potential at the zero-slope point with respect to the drain bias is z0/L. -/
theorem deriv_zero_slope_potential_wrt_drain_bias (u v L a z0 : ℝ) (hu : 0 < u) (hv : 0 < v) (hL : 0 < L) (ha : 0 < a)
    (ez0 : z0 = L / 2 - v / (a * L)) :
    deriv (fun v ↦ u - a * (L / 2 - v / (a * L)) ^ 2 / 2) v = z0 / L := by
  subst ez0
  have hder : HasDerivAt (fun v ↦ u - a * (L / 2 - v / (a * L)) ^ 2 / 2) _ v :=
    ((((((hasDerivAt_id' _).div_const (a * L)).const_sub (L / 2)).fun_pow 2).const_mul a).div_const 2).const_sub u
  rw [hder.deriv]
  grind

/-- With a built-in potential that follows the doping, the product of doping and total drain-junction drop has a derivative with respect to doping equal to that drop plus the thermal voltage. -/
theorem deriv_doping_mul_drain_drop (n v t b : ℝ) (hn : 0 < n) (hv : 0 < v) (ht : 0 < t) (hb : 0 < b) :
    deriv (fun n ↦ n * (t * log (n / b) + v)) n = t * log (n / b) + v + t := by
  have hder : HasDerivAt (fun n ↦ n * (t * log (n / b) + v)) _ n :=
    (hasDerivAt_id' _).fun_mul (((((hasDerivAt_id' _).div_const b).log (by positivity)).const_mul t).add_const v)
  rw [hder.deriv]
  field_simp

/-- With a built-in potential that follows the doping, the ratio of total drain-junction drop to doping has a derivative with respect to doping equal to the thermal voltage minus that drop, divided by n². -/
theorem deriv_drain_drop_div_doping (n v t b : ℝ) (hn : 0 < n) (hv : 0 < v) (ht : 0 < t) (hb : 0 < b) :
    deriv (fun n ↦ (t * log (n / b) + v) / n) n = (t - t * log (n / b) - v) / n ^ 2 := by
  have hder : HasDerivAt (fun n ↦ (t * log (n / b) + v) / n) _ n :=
    (((((hasDerivAt_id' _).div_const b).log (by positivity)).const_mul t).add_const v).fun_div (hasDerivAt_id' _) (by positivity)
  rw [hder.deriv]
  field_simp
  ring

end PotentialAndDopingDependenceInA
